import Mathlib

/-!
# Third-law entropy of a monatomic vapour and its electronic degeneracy

A metal melts at temperature ta and boils at pressure ps. Comparing its vapour's third-law entropy with the Sackur–Tetrode entropy gives Y = Rs·ln g, where g is the atoms' electronic degeneracy. Quantities are molar: Rs is the gas constant, t the temperature (in Y, the boiling temperature), prs the standard pressure, Ls the liquid's constant heat capacity, Hs the vaporisation enthalpy. The vapour has volume Rs·t/ps + B, with Berthelot's virial coefficient B = bs − aas/t², critical temperature Tcs and critical pressure pcs. Omitting crystal and melting terms independent of t and ps,

Y = Ls·ln(t/ta) + Hs/t + Rs·ln(ps/prs) + 2·aas·ps/t³ − Rs·[ln(kk·t^(5/2)/prs) + 5/2].

With thermal wavelength Λ, the constant kk satisfies kk·t^(5/2) = k_B·t/Λ³ in Y, but kk·t^(3/2) = g·v/Λ³ in the Helmholtz energy, where v is the fixed volume per atom.
-/

open Real

namespace ThirdLawEntropyOfAMonatomic

/-- Berthelot's second virial coefficient, written with the critical constants, has the form bs − aas/t² with bs = 9·Rs·Tcs/(128·pcs) and aas = 27·Rs·Tcs³/(64·pcs). -/
theorem berthelot_virial_coefficient_expanded (t Rs Tcs pcs : ℝ) (ht : 0 < t) (hRs : 0 < Rs) (hTcs : 0 < Tcs) (hpcs : 0 < pcs) :
    9 * Rs * Tcs / (128 * pcs) * (1 - 6 * Tcs ^ 2 / t ^ 2) = 9 * Rs * Tcs / (128 * pcs) - 27 * Rs * Tcs ^ 3 / (64 * pcs) / t ^ 2 := by
  ring

/-- With Berthelot's expressions for aas and bs in terms of the critical constants, the ratio aas/(6·bs) equals Tcs². -/
theorem critical_temperature_squared_from_berthelot_parameters (Rs Tcs pcs : ℝ) (hRs : 0 < Rs) (hTcs : 0 < Tcs) (hpcs : 0 < pcs) :
    27 * Rs * Tcs ^ 3 / (64 * pcs) / (6 * 9 * Rs * Tcs / (128 * pcs)) = Tcs ^ 2 := by
  field_simp
  ring

/-- At fixed volume, the temperature derivative of Rs·t·[ln(kk·t^(3/2)) + 1], the negative of the ideal monatomic gas's molar Helmholtz energy, is the Sackur–Tetrode expression Rs·[ln(kk·t^(3/2)) + 5/2]. Here kk includes the degeneracy g. -/
theorem sackur_tetrode_entropy_from_helmholtz_energy (t Rs kk : ℝ) (ht : 0 < t) (hRs : 0 < Rs) (hkk : 0 < kk) :
    deriv (fun t ↦ Rs * t * (log (kk * (√t) ^ 3) + 1)) t = Rs * (log (kk * (√t) ^ 3) + 5 / 2) := by
  have hder : HasDerivAt (fun t ↦ Rs * t * (log (kk * (√t) ^ 3) + 1)) _ t :=
    ((hasDerivAt_id' _).const_mul Rs).fun_mul ((((((hasDerivAt_id' _).sqrt (by positivity)).fun_pow 3).const_mul kk).log (by positivity)).add_const 1)
  rw [hder.deriv]
  grind

/-- The derivative of Y with respect to the vapour pressure ps, with the boiling temperature and all other quantities fixed, is Rs/ps + 2·aas/t³. -/
theorem degeneracy_entropy_derivative_wrt_pressure (t ta Rs ps prs Hs Ls aas kk : ℝ) (ht : 0 < t) (hta : 0 < ta) (hRs : 0 < Rs)
    (hps : 0 < ps) (hprs : 0 < prs) (hHs : 0 < Hs) (hLs : 0 < Ls) (haas : 0 < aas)
    (hkk : 0 < kk) :
    deriv (fun ps ↦ Ls * log (t / ta) + Hs / t + Rs * log (ps / prs) + 2 * aas * ps / t ^ 3 - Rs * (log (kk * (√t) ^ 5 / prs) + 5 / 2)) ps = Rs / ps + 2 * aas / t ^ 3 := by
  have hder : HasDerivAt (fun ps ↦ Ls * log (t / ta) + Hs / t + Rs * log (ps / prs) + 2 * aas * ps / t ^ 3 - Rs * (log (kk * (√t) ^ 5 / prs) + 5 / 2)) _ ps :=
    ((((((hasDerivAt_id' _).div_const prs).log (by positivity)).const_mul Rs).const_add (Ls * log (t / ta) + Hs / t)).fun_add (((hasDerivAt_id' _).const_mul (2 * aas)).div_const (t ^ 3))).sub_const (Rs * (log (kk * (√t) ^ 5 / prs) + 5 / 2))
  rw [hder.deriv]
  field_simp

/-- The derivative of Y with respect to the boiling temperature t, with the pressure, the vaporisation enthalpy and all other quantities fixed, is (Ls − Hs/t − 6·aas·ps/t³ − 5·Rs/2)/t. -/
theorem degeneracy_entropy_derivative_wrt_boiling_temperature (t ta Rs ps prs Hs Ls aas kk : ℝ) (ht : 0 < t) (hta : 0 < ta) (hRs : 0 < Rs)
    (hps : 0 < ps) (hprs : 0 < prs) (hHs : 0 < Hs) (hLs : 0 < Ls) (haas : 0 < aas)
    (hkk : 0 < kk) :
    deriv (fun t ↦ Ls * log (t / ta) + Hs / t + Rs * log (ps / prs) + 2 * aas * ps / t ^ 3 - Rs * (log (kk * (√t) ^ 5 / prs) + 5 / 2)) t = (Ls - Hs / t - 6 * aas * ps / t ^ 3 - 5 * Rs / 2) / t := by
  have hder : HasDerivAt (fun t ↦ Ls * log (t / ta) + Hs / t + Rs * log (ps / prs) + 2 * aas * ps / t ^ 3 - Rs * (log (kk * (√t) ^ 5 / prs) + 5 / 2)) _ t :=
    (((((((hasDerivAt_id' _).div_const ta).log (by positivity)).const_mul Ls).fun_add ((hasDerivAt_const _ Hs).fun_div (hasDerivAt_id' _) (by positivity))).add_const (Rs * log (ps / prs))).fun_add ((hasDerivAt_const _ (2 * aas * ps)).fun_div ((hasDerivAt_id' _).fun_pow 3) (by positivity))).fun_sub ((((((((hasDerivAt_id' _).sqrt (by positivity)).fun_pow 5).const_mul kk).div_const prs).log (by positivity)).add_const (5 / 2)).const_mul Rs)
  rw [hder.deriv]
  grind

end ThirdLawEntropyOfAMonatomic
